import Mathlib

/-!
# Floating-gate potential and tunnel current in a NAND cell

A floating-gate memory cell is programmed by electrons tunnelling through an oxide from a grounded channel. Per tunnel-oxide area, ca is the capacitance between control gate and floating gate, and cb that between floating gate and channel. With control-gate voltage vg and stored charge density −qs, the floating-gate potential U obeys ca·(U − vg) + cb·U = −qs. The tunnel current density is assumed to be a·x²·exp(−b/x), where x is the oxide field and a and b are positive constants of the tunnel law. For the voltage ramp, t is the time since its start, pt the pulse duration, vg the gate voltage at t = 0, and −qs the stored charge density reached at t = pt.
-/

open Real

namespace FloatingGatePotentialAndTunnelCurrent

/-- The floating-gate potential U = (ca·vg − qs)/(ca + cb) satisfies the charge balance of the two capacitances with stored charge density −qs. -/
theorem floating_gate_potential_satisfies_charge_balance (ca cb vg qs : ℝ) (hca : 0 < ca) (hcb : 0 < cb) (hvg : 0 < vg) (hqs : 0 < qs) :
    ca * ((ca * vg - qs) / (ca + cb) - vg) + cb * (ca * vg - qs) / (ca + cb) = -qs := by
  field_simp
  ring

/-- With stored charge density −qs, a gate voltage higher by qs/ca gives the same floating-gate potential as the voltage vg gives in the uncharged cell. -/
theorem gate_voltage_shift_compensates_stored_charge (ca cb vg qs : ℝ) (hca : 0 < ca) (hcb : 0 < cb) (hvg : 0 < vg) (hqs : 0 < qs) :
    (ca * (vg + qs / ca) - qs) / (ca + cb) = ca * vg / (ca + cb) := by
  field_simp
  ring

/-- At a positive oxide field x, the derivative of the tunnel current density with respect to the field is a·(2x + b)·exp(−b/x). -/
theorem deriv_tunnel_current_wrt_field (x a b : ℝ) (hx : 0 < x) (ha : 0 < a) (hb : 0 < b) :
    deriv (fun x ↦ a * x ^ 2 * exp ((-b) / x)) x = a * (2 * x + b) * exp ((-b) / x) := by
  have hder : HasDerivAt (fun x ↦ a * x ^ 2 * exp ((-b) / x)) _ x :=
    (((hasDerivAt_id' _).fun_pow 2).const_mul a).fun_mul ((hasDerivAt_const _ (-b)).fun_div (hasDerivAt_id' _) (by positivity)).exp
  rw [hder.deriv]
  field_simp
  ring

/-- If the gate voltage rises linearly at the rate qs/(ca·pt) while the stored charge density is −qs·t/pt, the time derivative of the floating-gate potential is zero. -/
theorem floating_gate_potential_stationary_under_linear_ramp (t ca cb vg qs pt : ℝ) (ht : 0 < t) (hca : 0 < ca) (hcb : 0 < cb) (hvg : 0 < vg)
    (hqs : 0 < qs) (hpt : 0 < pt) :
    deriv (fun t ↦ (ca * (vg + qs * t / (ca * pt)) - qs * t / pt) / (ca + cb)) t = 0 := by
  have hder : HasDerivAt (fun t ↦ (ca * (vg + qs * t / (ca * pt)) - qs * t / pt) / (ca + cb)) _ t :=
    ((((((hasDerivAt_id' _).const_mul qs).div_const (ca * pt)).const_add vg).const_mul ca).fun_sub (((hasDerivAt_id' _).const_mul qs).div_const pt)).div_const (ca + cb)
  rw [hder.deriv]
  field_simp
  ring

end FloatingGatePotentialAndTunnelCurrent
